import Mathlib

/-!
# Anisotropic Kondo flow: the spin-flip gas and the cubic term

A spin 1/2 is exchange-coupled to one electron channel with density of states ρ per spin; gz = ρJz and g⊥ = ρJ⊥. Bosonization gives a gas of spin flips at imaginary times τᵢ, with alternating charges qᵢ = ±1, fugacity yy = g⊥/2 and weight exp(2·kap·W), where kap = (1−gz/2)² and W = Σ_{i<j} qᵢqⱼ ln(|τⱼ−τᵢ|/τc). As the short-time cutoff τc grows as exp(l), the dilute-gas flow, taken as given, is d(kap)/dl = −4·kap·yy², d(yy)/dl = (1−kap)·yy.

For four flips with charges +, −, +, −, the successive time gaps in units of τc are d1, d2, d3. Wfour is their W, and Ph1, …, Ph4 are the potentials Σᵢ qᵢ ln(|τₘ−τᵢ|/τc) at flip m from the other three.

For isotropic exchange, gg is the dimensionless coupling and bb the undetermined cubic coefficient in d(gg)/dl = gg² + bb·gg³.
-/

open Real

namespace AnisotropicKondoFlowTheSpinFlip

/-- For a positive longitudinal coupling gz and kap = (1 − gz/2)², the quantity 1 − kap equals gz − gz²/4. -/
theorem one_sub_kappa_in_terms_of_gz (gz : ℝ) (hgz : 0 < gz) :
    1 - (1 - gz / 2) ^ 2 = gz - gz ^ 2 / 4 := by
  ring

/-- For positive kap and yy, the quantity 2(kap − 1 − ln kap) − 4·yy² has zero derivative along the flow: its partial derivatives, multiplied by the rates −4·kap·yy² and (1 − kap)·yy, add up to zero. -/
theorem flip_gas_invariant_has_zero_derivative_along_flow (kap yy : ℝ) (hkap : 0 < kap) (hyy : 0 < yy) :
    deriv (fun kap ↦ 2 * (kap - 1 - log kap) - 4 * yy ^ 2) kap * ((-4) * kap * yy ^ 2) + deriv (fun yy ↦ 2 * (kap - 1 - log kap) - 4 * yy ^ 2) yy * (1 - kap) * yy = 0 := by
  have hder1 : HasDerivAt (fun kap ↦ 2 * (kap - 1 - log kap) - 4 * yy ^ 2) _ kap :=
    ((((hasDerivAt_id' _).sub_const 1).fun_sub ((hasDerivAt_id' _).log (by positivity))).const_mul 2).sub_const (4 * yy ^ 2)
  have hder2 : HasDerivAt (fun yy ↦ 2 * (kap - 1 - log kap) - 4 * yy ^ 2) _ yy :=
    (((hasDerivAt_id' _).fun_pow 2).const_mul 4).const_sub (2 * (kap - 1 - log kap))
  rw [hder1.deriv, hder2.deriv]
  field_simp
  ring

/-- For positive gg and bb, the derivative of −1/gg − bb·ln gg + bb·ln(1 + bb·gg) with respect to gg is 1/(gg² + bb·gg³), the inverse of the isotropic flow rate with its cubic term. -/
theorem antiderivative_of_inverse_cubic_flow_rate (gg bb : ℝ) (hgg : 0 < gg) (hbb : 0 < bb) :
    deriv (fun gg ↦ (-1) / gg - bb * log gg + bb * log (1 + bb * gg)) gg = 1 / (gg ^ 2 + bb * gg ^ 3) := by
  have hder : HasDerivAt (fun gg ↦ (-1) / gg - bb * log gg + bb * log (1 + bb * gg)) _ gg :=
    (((hasDerivAt_const _ (-1)).fun_div (hasDerivAt_id' _) (by positivity)).fun_sub (((hasDerivAt_id' _).log (by positivity)).const_mul bb)).fun_add (((((hasDerivAt_id' _).const_mul bb).const_add 1).log (by positivity)).const_mul bb)
  rw [hder.deriv]
  field_simp
  ring

end AnisotropicKondoFlowTheSpinFlip
